import Mathlib

/-!
# Laplace quadrature and divided differences in the opposite-spin MP2 gradient

For a closed-shell Hartree–Fock reference, the scaled opposite-spin MP2 energy is −c_os Σ K² f(D), with scaling factor c_os, two-electron integrals K and denominators D = ε_a + ε_b − ε_i − ε_j > 0 (a, b virtual; i, j occupied). Either f(D) = 1/D, or f is its Laplace quadrature Σ_q w_q exp(−t_q D). The gradient's occupied and virtual densities contain divided differences of f.

In the quadrature theorem, sg is the nuclear displacement, u the weight w_q and tau the node t_q at sg = 0. Further, v and y are the derivatives of weight and node with respect to sg, and t is the denominator D, held fixed.

In the divided-difference theorem, u is a denominator D and u + v a larger denominator D′, so v = D′ − D.

All variables except sg are assumed positive.
-/

open Real

namespace LaplaceQuadratureAndDividedDifferencesIn

/-- Let the weight u + sg·v and the node tau + sg·y of a quadrature term vary linearly with the displacement sg, with positive slopes. At fixed denominator t, the derivative of the term with respect to sg at sg = 0 is (v − u·y·t)·exp(−tau·t). -/
theorem quadrature_term_derivative_with_varying_node_and_weight (u v tau t y : ℝ) (hu : 0 < u) (hv : 0 < v) (htau : 0 < tau) (ht : 0 < t) (hy : 0 < y) :
    deriv (fun sg ↦ (u + sg * v) * exp ((-(tau + sg * y)) * t)) 0 = (v - u * y * t) * exp ((-tau) * t) := by
  have hder : HasDerivAt (fun sg ↦ (u + sg * v) * exp ((-(tau + sg * y)) * t)) _ 0 :=
    (((hasDerivAt_id' _).mul_const v).const_add u).fun_mul ((((hasDerivAt_id' _).mul_const y).const_add tau).fun_neg.mul_const t).exp
  rw [hder.deriv]
  ring

/-- For f(D) = 1/D, the divided difference between the positive denominators D = u and D′ = u + v > D equals −1/(D·D′). -/
theorem divided_difference_of_reciprocal_denominator (u v : ℝ) (hu : 0 < u) (hv : 0 < v) :
    (1 / (u + v) - 1 / u) / v = (-1) / (u * (u + v)) := by
  field_simp
  ring

end LaplaceQuadratureAndDividedDifferencesIn
